import Mathlib

/-!
# Landau energy of alternating shifts on a square surface layer

The top layer of a (100) crystal surface is a square mesh of equivalent atoms. It orders through in-plane shifts whose sign alternates from each atom to its nearest neighbours; xx and yy are the shift components along the two mesh edges at the atom at the origin. To fourth order, the free energy per surface atom, counted from the undistorted layer, is F = rr·(xx² + yy²) + us·(xx² + yy²)² + vs·(xx⁴ + yy⁴), with rr < 0 in the ordered layer. For a fixed shift direction, minimising F over the shift length gives −rr²/(4(us + vs)) along a mesh edge and −rr²/(4us + 2vs) along a mesh diagonal. The numbers k1 and k2 are the coefficients of a linear form k1·xx + k2·yy in the shift components.
-/

open Real

namespace LandauEnergyOfAlternatingShiftsOn

/-- Averaging the fourth power of k1·xx + k2·yy over the symmetry operations of the square gives a combination of the two quartic terms of F. The coefficient of (xx² + yy²)² is 3·k1²·k2², and that of xx⁴ + yy⁴ is (k1⁴ + k2⁴)/2 − 3·k1²·k2². -/
theorem square_average_of_fourth_power_eq_quartic_invariants (xx yy k1 k2 : ℝ) (hxx : 0 < xx) (hyy : 0 < yy) (hk1 : 0 < k1) (hk2 : 0 < k2) :
    ((k1 * xx + k2 * yy) ^ 4 + (k1 * xx - k2 * yy) ^ 4 + (k1 * yy + k2 * xx) ^ 4 + (k1 * yy - k2 * xx) ^ 4) / 4 = 3 * k1 ^ 2 * k2 ^ 2 * (xx ^ 2 + yy ^ 2) ^ 2 + ((k1 ^ 4 + k2 ^ 4) / 2 - 3 * k1 ^ 2 * k2 ^ 2) * (xx ^ 4 + yy ^ 4) := by
  ring

/-- For positive us and vs, the minimised energy per surface atom for shifts along a mesh edge minus that for shifts along a mesh diagonal equals rr²·vs/(4(2us + vs)(us + vs)). -/
theorem edge_minus_diagonal_energy_eq (us vs rr : ℝ) (hus : 0 < us) (hvs : 0 < vs) :
    (-rr ^ 2) / (4 * (us + vs)) + rr ^ 2 / (4 * us + 2 * vs) = rr ^ 2 * vs / (4 * (2 * us + vs) * (us + vs)) := by
  field_simp
  ring

end LandauEnergyOfAlternatingShiftsOn
